import Mathlib

/-!
# Reflection and transmission at a finite potential step

A nonrelativistic particle of mass m and energy E > max(0, V₀) meets a potential that is 0 for x < 0 and V₀ for x > 0. Its wave numbers are k1 = √(2mE)/ħ on the left and k2 = √(2m(E − V₀))/ħ on the right. The reflection and transmission probabilities R = ((k1 − k2)/(k1 + k2))² and T = 4·k1·k2/(k1 + k2)², which come from solving the Schrödinger equation, are taken as given.

The symbol u has two meanings. In the derivative with respect to k2, u = 2mV₀/ħ² = k1² − k2² is fixed and positive (an upward step), so k1 = √(k2² + u). For a downward step V₀ = −Vᵢ of depth Vᵢ > 0, u = E/Vᵢ is the dimensionless energy, so k1 : k2 = √u : √(u + 1).
-/

open Real

namespace ReflectionAndTransmissionAtAFinite

/-- For positive wave numbers k1 and k2, the expressions for the reflection probability R and the transmission probability T add up to 1. -/
theorem reflection_add_transmission_eq_one (k1 k2 : ℝ) (hk1 : 0 < k1) (hk2 : 0 < k2) :
    ((k1 - k2) / (k1 + k2)) ^ 2 + 4 * k1 * k2 / (k1 + k2) ^ 2 = 1 := by
  field_simp
  ring

/-- For an upward step with u = 2mV₀/ħ² > 0 and for k2 > 0, the derivative of the left wave number k1 = √(k2² + u) with respect to the right wave number k2 is k2/k1. -/
theorem deriv_left_wave_number_eq_wave_number_ratio (k2 u : ℝ) (hk2 : 0 < k2) (hu : 0 < u) :
    deriv (fun k2 ↦ √(k2 ^ 2 + u)) k2 = k2 / √(k2 ^ 2 + u) := by
  have hder : HasDerivAt (fun k2 ↦ √(k2 ^ 2 + u)) _ k2 :=
    (((hasDerivAt_id' _).fun_pow 2).add_const u).sqrt (by positivity)
  rw [hder.deriv]
  ring

/-- For a downward step with u = E/Vᵢ > 0, the reflection probability ((√u − √(u + 1))/(√u + √(u + 1)))² equals 1/(√u + √(u + 1))⁴. -/
theorem downward_step_reflection_in_terms_of_energy_ratio (u : ℝ) (hu : 0 < u) :
    ((√u - √(u + 1)) / (√u + √(u + 1))) ^ 2 = 1 / (√u + √(u + 1)) ^ 4 := by
  grind

end ReflectionAndTransmissionAtAFinite
